import Mathlib

/-!
# Spin polarisation in the methyl radical: UHF energy derivative and spin projection weight

Planar CH₃ is modelled with an unpaired α electron in a carbon orbital p and three two-electron bonds, each with a carbon hybrid c and a hydrogen orbital s, all orthonormal. The hopping matrix element is −tt, the on-site repulsion is uu, and the exchange term is −2·kk·S_c·S_p; tt, uu, kk are positive. In unrestricted Hartree–Fock (UHF), a bond's α and β orbitals are rotated from bonding toward antibonding by angles x and −x. The energy per bond is taken as E(x) = −2·tt·cos(2x) + uu·cos²(2x)/2 − kk·sin(2x)/2.

For general spin Ss > 0 of the unpaired electrons (units of ħ, M = Ss), this splitting admixes, to first order, states with one bond in its M = 0 triplet. Such a state contains only total spins Ss and Ss + 1 and has ⟨S²⟩ = Ss(Ss + 1) + 2.
-/

open Real

namespace SpinPolarisationInTheMethylRadical

/-- The derivative of the UHF energy per bond with respect to the splitting angle x is (4·tt − 2·uu·cos(2x))·sin(2x) − kk·cos(2x). -/
theorem uhf_bond_energy_derivative_in_splitting_angle (x tt uu kk : ℝ) (htt : 0 < tt) (huu : 0 < uu) (hkk : 0 < kk) :
    deriv (fun x ↦ (-2) * tt * cos (2 * x) + uu * (cos (2 * x)) ^ 2 / 2 - kk * sin (2 * x) / 2) x = (4 * tt - 2 * uu * cos (2 * x)) * sin (2 * x) - kk * cos (2 * x) := by
  have hder : HasDerivAt (fun x ↦ (-2) * tt * cos (2 * x) + uu * (cos (2 * x)) ^ 2 / 2 - kk * sin (2 * x) / 2) _ x :=
    ((((hasDerivAt_id' _).const_mul 2).cos.const_mul ((-2) * tt)).fun_add (((((hasDerivAt_id' _).const_mul 2).cos.fun_pow 2).const_mul uu).div_const 2)).fun_sub ((((hasDerivAt_id' _).const_mul 2).sin.const_mul kk).div_const 2)
  rw [hder.deriv]
  ring

/-- Weighting the S² eigenvalue of spin Ss by Ss/(Ss + 1) and that of spin Ss + 1 by 1 − Ss/(Ss + 1) gives the mean value Ss(Ss + 1) + 2. -/
theorem spin_weights_reproduce_mean_spin_squared (Ss : ℝ) (hSs : 0 < Ss) :
    Ss / (Ss + 1) * Ss * (Ss + 1) + (1 - Ss / (Ss + 1)) * (Ss + 1) * (Ss + 2) = Ss * (Ss + 1) + 2 := by
  field_simp
  ring

end SpinPolarisationInTheMethylRadical
